import Mathlib

/-!
# Sum rules for the rotational strengths of a linear rotor in the Cotton–Mouton effect

A static magnetic field makes a gas birefringent (Cotton–Mouton effect). For a rigid linear rotor with levels E_J = k_BΘJ(J+1), where Θ is the rotational temperature, the orientational part of this birefringence involves the strengths S(J,J′) = 5 Σ |⟨J′m′|P₂(cos θ)|Jm⟩|², summed over m and m′. Here P₂ is the second Legendre polynomial and θ the angle between molecular axis and field. The strengths vanish unless J′ = J or J ± 2.

In the theorems, j is the rotational quantum number J, treated as a real number, and S0 = S(J,J), Sp = S(J,J+2), Sm = S(J,J−2). Their closed forms are taken as premises, with nonzero denominators. The reduced level gap (E_J′ − E_J)/(2k_BΘ) equals 2j+3 for J′ = J+2, −(2j−1) for J′ = J−2, and zero for J′ = J.
-/

open Real

namespace SumRulesForTheRotationalStrengths

/-- The three strengths S0, Sp and Sm, given by their closed forms, add up to 2j+1, the degeneracy of the rotational level. -/
theorem rotational_strengths_sum_to_degeneracy (j S0 Sm Sp : ℝ) (hne : (2 * j - 1) * (2 * j + 3) ≠ 0) (hne1 : 2 * (2 * j - 1) ≠ 0)
    (hne2 : 2 * (2 * j + 3) ≠ 0)
    (eS0 : S0 = j * (j + 1) * (2 * j + 1) / ((2 * j - 1) * (2 * j + 3)))
    (eSm : Sm = 3 * j * (j - 1) / (2 * (2 * j - 1)))
    (eSp : Sp = 3 * (j + 1) * (j + 2) / (2 * (2 * j + 3))) :
    S0 + Sp + Sm = 2 * j + 1 := by
  subst eSp eSm eS0
  grind

/-- The strengths Sp and Sm, multiplied by their squared reduced level gaps (2j+3)² and (2j−1)² respectively, add up to 3(2j+1)[j(j+1)+3]. -/
theorem strength_weighted_sum_of_squared_level_gaps (j Sm Sp : ℝ) (hne : 2 * (2 * j - 1) ≠ 0) (hne1 : 2 * (2 * j + 3) ≠ 0)
    (eSm : Sm = 3 * j * (j - 1) / (2 * (2 * j - 1)))
    (eSp : Sp = 3 * (j + 1) * (j + 2) / (2 * (2 * j + 3))) :
    Sp * (2 * j + 3) ^ 2 + Sm * (2 * j - 1) ^ 2 = 3 * (2 * j + 1) * (j * (j + 1) + 3) := by
  subst eSp eSm
  field_simp
  ring

end SumRulesForTheRotationalStrengths
